import Mathlib

/-!
# Closed forms of the spin exchange couplings for frozen orbital order in a d⁹ fluoride model

In a cubic-lattice model of KCuF₃, each site carries one e_g hole, frozen in orbitals that alternate between x²−z² and y²−z² within each ab plane. Holes hop with amplitude −t between bond-directed orbitals; U is the on-site repulsion within one orbital and J_H is Hund's exchange, with 0 < 3J_H < U. In the theorems, x is the ratio J_H/U, not a coordinate. Put J = 4t²/U, r₁ = 1/(1−3x), r₂ = r₃ = 1/(1−x) and r₄ = 1/(1+x). To order t², neglecting orbital splitting, the coefficients of Sᵢ·Sⱼ (positive meaning antiferromagnetic) are J_c = (3J/32)[3(r₃+r₄) − (r₁−r₂)] along c and J_ab = −(3J/16)(r₁−r₂) in the plane. These expressions are taken as given; the theorems rewrite J_c/J and J_ab/J as single fractions in x.
-/

open Real

namespace ClosedFormsOfTheSpinExchange

/-- For x = J_H/U > 0 with nonzero denominators, the expression (3/32)[3(r₃+r₄) − (r₁−r₂)] for the c-axis coupling J_c/J equals (3/16)(3 − 10x − x²)/[(1 − x²)(1 − 3x)]. -/
theorem c_axis_exchange_as_single_fraction (x : ℝ) (hx : 0 < x) (hne : 1 - x ≠ 0) (hne1 : 1 - 3 * x ≠ 0)
    (hne2 : (1 - x ^ 2) * (1 - 3 * x) ≠ 0) :
    3 / 32 * (3 * (1 / (1 - x) + 1 / (1 + x)) - (1 / (1 - 3 * x) - 1 / (1 - x))) = 3 / 16 * (3 - 10 * x - x ^ 2) / ((1 - x ^ 2) * (1 - 3 * x)) := by
  grind

/-- For x = J_H/U > 0 with nonzero denominators, the expression −(3/16)(r₁−r₂) for the planar coupling J_ab/J equals −(3/8)x/[(1 − x)(1 − 3x)]. -/
theorem planar_exchange_as_single_fraction (x : ℝ) (hx : 0 < x) (hne : 1 - 3 * x ≠ 0) (hne1 : 1 - x ≠ 0)
    (hne2 : (1 - x) * (1 - 3 * x) ≠ 0) :
    (-3) / 16 * (1 / (1 - 3 * x) - 1 / (1 - x)) = (-3) / 8 * x / ((1 - x) * (1 - 3 * x)) := by
  field_simp
  ring

end ClosedFormsOfTheSpinExchange
